import Mathlib

/-!
# Pair weights in the Blech–Averbach formula for magnetic powder scattering

Unpolarised neutrons scatter from a powder of identical magnetic ions (first Born and dipole approximations, isotropic form factor, equal-time correlations). For two different ions with spins Sᵢ and Sⱼ, ell is their distance, r̂ the unit vector joining them, Cs = ⟨Sᵢ·Sⱼ⟩ the full thermal spin correlation and Ls = ⟨(Sᵢ·r̂)(Sⱼ·r̂)⟩ the longitudinal one. The magnitude of the scattering vector is k.

In the Blech–Averbach formula the pair contributes A j₀(x) + B h(x), with x = k·ell, j₀(x) = sin x/x and h(x) = sin x/x³ − cos x/x². Here A = Cs − Ls is the transverse correlation and B = 3Ls − Cs. As x → 0, j₀ → 1 and h → 1/3. In the magnetic pair distribution function, obtained by a sine transform, A weights a delta peak δ(r − ell)/ell and B a linear ramp ending at r = ell.
-/

open Real

namespace PairWeightsInTheBlechAverbach

/-- The combination A + B/3, which is a pair's contribution at zero scattering vector, equals two thirds of the full spin correlation Cs. -/
theorem transverse_plus_third_of_ramp_weight_eq_two_thirds_correlation (Cs Ls : ℝ) :
    Cs - Ls + (3 * Ls - Cs) / 3 = 2 * Cs / 3 := by
  ring

/-- For positive k and ell, the expression sin(k·ell)/ell, which is the sine transform of a pair's delta peak, equals k·j₀(k·ell). -/
theorem sin_over_distance_eq_wavenumber_mul_j0 (k ell : ℝ) (hk : 0 < k) (hell : 0 < ell) :
    sin (k * ell) / ell = k * (sin (k * ell) / (k * ell)) := by
  field_simp

/-- The peak weight A = Cs − Ls and the ramp weight B = 3Ls − Cs give back the full spin correlation as (3A + B)/2 = Cs. -/
theorem full_correlation_from_peak_and_ramp_weights (Cs Ls : ℝ) :
    (3 * (Cs - Ls) + (3 * Ls - Cs)) / 2 = Cs := by
  ring

end PairWeightsInTheBlechAverbach
